import Mathlib

/-!
# Image attraction of an ion to a dielectric wall

A classical ion of charge +e moves in vacuum (z > 0) above a flat, lossless dielectric wall (z < 0) that responds instantaneously. kap is the wall's constant relative permittivity, d the ion's height above the wall, r the distance along the wall from the point directly below the ion, and z the coordinate normal to the wall. Potentials are in units of e/(4πε₀). In the vacuum, the wall acts like an image charge −e(kap − 1)/(kap + 1) at depth d.

The image force pulls the ion towards the wall and leaves its parallel velocity unchanged. ee is the ion's initial kinetic energy, gg the work done by the image force until the ion is neutralised, and q the squared sine of the starting angle, measured from the wall plane. The neutral atom then flies straight to the wall, so the squared sine of the impact angle is (ee·q + gg)/(ee + gg).
-/

open Real

namespace ImageAttractionOfAnIonTo

/-- At the wall surface, the vacuum potential of the ion and its image charge equals the potential inside the dielectric. -/
theorem potential_continuous_at_wall (r d kap : ℝ) (hr : 0 < r) (hd : 0 < d) (hkap : 0 < kap)
    (hne : √(r ^ 2 + (0 - d) ^ 2) ≠ 0) (hne1 : √(r ^ 2 + (0 + d) ^ 2) ≠ 0) :
    1 / √(r ^ 2 + (0 - d) ^ 2) - (kap - 1) / (kap + 1) / √(r ^ 2 + (0 + d) ^ 2) = 2 / (kap + 1) / √(r ^ 2 + (0 - d) ^ 2) := by
  field_simp
  ring

/-- At the wall surface, the normal derivative of the vacuum potential equals kap times that of the potential inside the dielectric. This is the continuity of the normal electric displacement at a surface without free charge. -/
theorem normal_displacement_continuous_at_wall (r d kap : ℝ) (hr : 0 < r) (hd : 0 < d) (hkap : 0 < kap)
    (hne : √(r ^ 2 + (0 - d) ^ 2) ≠ 0) (hne1 : √(r ^ 2 + (0 + d) ^ 2) ≠ 0) :
    deriv (fun z ↦ 1 / √(r ^ 2 + (z - d) ^ 2) - (kap - 1) / (kap + 1) / √(r ^ 2 + (z + d) ^ 2)) 0 = kap * deriv (fun z ↦ 2 / (kap + 1) / √(r ^ 2 + (z - d) ^ 2)) 0 := by
  have hder1 : HasDerivAt (fun z ↦ 1 / √(r ^ 2 + (z - d) ^ 2) - (kap - 1) / (kap + 1) / √(r ^ 2 + (z + d) ^ 2)) _ 0 :=
    ((hasDerivAt_const _ 1).fun_div (((((hasDerivAt_id' _).sub_const d).fun_pow 2).const_add (r ^ 2)).sqrt (by positivity)) (by positivity)).fun_sub ((hasDerivAt_const _ ((kap - 1) / (kap + 1))).fun_div (((((hasDerivAt_id' _).add_const d).fun_pow 2).const_add (r ^ 2)).sqrt (by positivity)) (by positivity))
  have hder2 : HasDerivAt (fun z ↦ 2 / (kap + 1) / √(r ^ 2 + (z - d) ^ 2)) _ 0 :=
    (hasDerivAt_const _ (2 / (kap + 1))).fun_div (((((hasDerivAt_id' _).sub_const d).fun_pow 2).const_add (r ^ 2)).sqrt (by positivity)) (by positivity)
  rw [hder1.deriv, hder2.deriv]
  field_simp
  ring

/-- The squared sine of the impact angle minus that of the starting angle equals the work gg times the squared cosine of the starting angle, divided by the final kinetic energy. -/
theorem sin_sq_impact_angle_sub_sin_sq_start_angle (ee gg q : ℝ) (hee : 0 < ee) (hgg : 0 < gg) (hq : 0 < q) :
    (ee * q + gg) / (ee + gg) - q = gg * (1 - q) / (ee + gg) := by
  field_simp
  ring

/-- The derivative of the image factor (kap − 1)/(kap + 1) with respect to the relative permittivity kap is 2/(kap + 1)². -/
theorem deriv_image_factor_wrt_permittivity (kap : ℝ) (hkap : 0 < kap) :
    deriv (fun kap ↦ (kap - 1) / (kap + 1)) kap = 2 / (kap + 1) ^ 2 := by
  have hder : HasDerivAt (fun kap ↦ (kap - 1) / (kap + 1)) _ kap :=
    ((hasDerivAt_id' _).sub_const 1).fun_div ((hasDerivAt_id' _).add_const 1) (by positivity)
  rw [hder.deriv]
  ring

end ImageAttractionOfAnIonTo
